import Mathlib

/-!
# Temperature sensitivity of an effusion cell's flux and flux sensitivity of the InGaAs composition

An effusion cell holds a condensed element in equilibrium with its ideal monatomic vapour at absolute temperature T; the condensed volume is neglected. The orifice flux is J = p/√(2π·m·kb·T), with vapour pressure p, atomic mass m and Boltzmann constant kb. The pressure obeys d(ln p)/d(ln T) = h/(kb·T). The vaporisation enthalpy per atom, h, is either the constant H0 or H0 + c·(T − T0), with reference temperature T0 and slope c = dh/dT. Further, b = 1/T, tau = ΔT/T is the relative deviation from the set temperature, and Sg is the sensitivity d(ln J)/d(ln T) at that temperature.

For InGaAs grown with surplus arsenic, Ji and Jg are the indium and gallium fluxes at the substrate. Both are fully incorporated, so the indium fraction is x = Ji/(Ji + Jg).
-/

open Real

namespace TemperatureSensitivityOfAnEffusionCell

/-- For the enthalpy h = H0 + c·(T − T0) with c > 0, take ln J, up to an additive constant, from the integrated vapour pressure law. Then T times its derivative with respect to T equals h/(kb·T) − 1/2. -/
theorem flux_sensitivity_for_linear_enthalpy (m kb T H0 c T0 : ℝ) (hm : 0 < m) (hkb : 0 < kb) (hT : 0 < T) (hH0 : 0 < H0) (hc : 0 < c)
    (hT0 : 0 < T0) :
    T * deriv (fun T ↦ (H0 - c * T0) / kb * (1 / T0 - 1 / T) + c / kb * log (T / T0) - log (2 * π * m * kb * T) / 2) T = (H0 + c * (T - T0)) / (kb * T) - 1 / 2 := by
  have hder : HasDerivAt (fun T ↦ (H0 - c * T0) / kb * (1 / T0 - 1 / T) + c / kb * log (T / T0) - log (2 * π * m * kb * T) / 2) _ T :=
    (((((hasDerivAt_const _ 1).fun_div (hasDerivAt_id' _) (by positivity)).const_sub (1 / T0)).const_mul ((H0 - c * T0) / kb)).fun_add ((((hasDerivAt_id' _).div_const T0).log (by positivity)).const_mul (c / kb))).fun_sub ((((hasDerivAt_id' _).const_mul (2 * π * m * kb)).log (by positivity)).div_const 2)
  rw [hder.deriv]
  field_simp
  ring

/-- For constant enthalpy H0, ln J is −H0·b/kb − ½·ln(2π·m·kb/b) up to an additive constant. Its Arrhenius energy −kb·d(ln J)/db equals H0 − kb/(2b), that is, H0 − kb·T/2. -/
theorem arrhenius_energy_of_flux_for_constant_enthalpy (m kb H0 b : ℝ) (hm : 0 < m) (hkb : 0 < kb) (hH0 : 0 < H0) (hb : 0 < b) :
    (-kb) * deriv (fun b ↦ (-H0) * b / kb - log (2 * π * m * kb / b) / 2) b = H0 - kb / (2 * b) := by
  have hder : HasDerivAt (fun b ↦ (-H0) * b / kb - log (2 * π * m * kb / b) / 2) _ b :=
    (((hasDerivAt_id' _).const_mul (-H0)).div_const kb).fun_sub ((((hasDerivAt_const _ (2 * π * m * kb)).fun_div (hasDerivAt_id' _) (by positivity)).log (by positivity)).div_const 2)
  rw [hder.deriv]
  field_simp
  ring

/-- For constant enthalpy and Sg > 0, the flux ratio J(T + ΔT)/J(T), given by exp[(Sg + 1/2)·tau/(1 + tau)]/√(1 + tau), has derivative Sg with respect to tau at tau = 0. -/
theorem flux_ratio_slope_at_set_point_eq_sensitivity (Sg : ℝ) (hSg : 0 < Sg) (hne : √(1 + 0) ≠ 0) :
    deriv (fun tau ↦ 1 / √(1 + tau) * exp ((Sg + 1 / 2) * tau / (1 + tau))) 0 = Sg := by
  have hder : HasDerivAt (fun tau ↦ 1 / √(1 + tau) * exp ((Sg + 1 / 2) * tau / (1 + tau))) _ 0 :=
    ((hasDerivAt_const _ 1).fun_div (((hasDerivAt_id' _).const_add 1).sqrt (by positivity)) (by positivity)).fun_mul (((hasDerivAt_id' _).const_mul (Sg + 1 / 2)).fun_div ((hasDerivAt_id' _).const_add 1) (by positivity)).exp
  rw [hder.deriv]
  norm_num

/-- At fixed gallium flux, the indium fraction x satisfies Ji·∂x/∂Ji = x·(1 − x). -/
theorem indium_fraction_response_to_indium_flux (Ji Jg : ℝ) (hJi : 0 < Ji) (hJg : 0 < Jg) :
    Ji * deriv (fun Ji ↦ Ji / (Ji + Jg)) Ji = Ji / (Ji + Jg) * (1 - Ji / (Ji + Jg)) := by
  have hder : HasDerivAt (fun Ji ↦ Ji / (Ji + Jg)) _ Ji :=
    (hasDerivAt_id' _).fun_div ((hasDerivAt_id' _).add_const Jg) (by positivity)
  rw [hder.deriv]
  field_simp

/-- At fixed indium flux, the indium fraction x satisfies Jg·∂x/∂Jg = −x·(1 − x). -/
theorem indium_fraction_response_to_gallium_flux (Ji Jg : ℝ) (hJi : 0 < Ji) (hJg : 0 < Jg) :
    Jg * deriv (fun Jg ↦ Ji / (Ji + Jg)) Jg = (-Ji) / (Ji + Jg) * (1 - Ji / (Ji + Jg)) := by
  have hder : HasDerivAt (fun Jg ↦ Ji / (Ji + Jg)) _ Jg :=
    (hasDerivAt_const _ Ji).fun_div ((hasDerivAt_id' _).const_add Ji) (by positivity)
  rw [hder.deriv]
  field_simp
  ring

end TemperatureSensitivityOfAnEffusionCell
